import Mathlib

/-!
# Spurious Dirac states and dual kinetic balance: algebraic steps

In atomic units, with radius r, light speed cl, angular quantum number kap = κ and potential energy V, the radial Dirac operator maps (P,Q) to ((V+cl²)P−cl·A(−κ)Q, cl·A(κ)P+(V−cl²)Q), where A(κ) = d/dr+κ/r.

For V = −Z/r, put az = Z/cl, kk = |κ|, gk = √(kk²−az²) and w = energy/cl². The matrix U with rows (az, kk(1+w)) and (kk(1−w), az) links κ = −kk to κ = +kk. Expanding P and Q in one finite basis gives κ = +kk a spurious root.

Dual kinetic balance instead uses spinors (fp,fq) with fq = A(κ)fp/(2cl), and (gp,fn) with gp = A(−κ)fn/(2cl). Here the examples fp = r²exp(−r), fn = r³exp(−r) and V = Vt = −exp(−r) are taken. hp2 is the lower component of the operator applied to (fp,fq); hm1 is the upper component of the operator applied to (gp,fn).
-/

open Real

namespace SpuriousDiracStatesAndDualKinetic

/-- The square of Sommerfeld's energy for radial quantum number zero, in units of cl², is 1/(1 + az²/gk²). It equals (gk/kk)². -/
theorem sommerfeld_lowest_level_squared (az kk gk : ℝ) (haz : 0 < az) (hkk : 0 < kk) (hne : 1 + az ^ 2 / gk ^ 2 ≠ 0)
    (hne1 : gk ^ 2 ≠ 0) (egk : gk = √(kk ^ 2 - az ^ 2)) :
    1 / (1 + az ^ 2 / gk ^ 2) = (gk / kk) ^ 2 := by
  subst egk
  grind

/-- At w = gk/kk, the upper row of U gives zero on the column (1, −az/(kk + gk)), which belongs to the lowest Coulomb level of κ = −kk. -/
theorem upper_row_of_mixing_matrix_annihilates_unpaired_level (az kk gk : ℝ) (haz : 0 < az) (hkk : 0 < kk) (hne : kk + gk ≠ 0)
    (egk : gk = √(kk ^ 2 - az ^ 2)) :
    kk * (1 + gk / kk) * az / (kk + gk) = az := by
  subst egk
  field_simp

/-- For fp = r²exp(−r) and Vt = −exp(−r), the lower component of the Dirac operator applied to the balanced spinor (fp, fq) is (cl² + Vt)·fq. -/
theorem dirac_lower_component_on_electron_spinor_example (r cl kap Vt fp fq hp2 : ℝ) (hr : 0 < r) (hcl : 0 < cl) (eVt : Vt = -exp (-r))
    (efp : fp = r ^ 2 * exp (-r))
    (efq : fq = (deriv (fun r ↦ r ^ 2 * exp (-r)) r + kap * fp / r) / (2 * cl))
    (ehp2 : hp2 = cl * (deriv (fun r ↦ r ^ 2 * exp (-r)) r + kap * fp / r) + (Vt - cl ^ 2) * fq) :
    hp2 = (cl ^ 2 + Vt) * fq := by
  subst ehp2 efq efp eVt
  have hder : HasDerivAt (fun r ↦ r ^ 2 * exp (-r)) _ r :=
    ((hasDerivAt_id' _).fun_pow 2).fun_mul (hasDerivAt_id' _).fun_neg.exp
  rw [hder.deriv]
  field_simp
  ring

/-- For fn = r³exp(−r) and Vt = −exp(−r), the upper component of the Dirac operator applied to the balanced spinor (gp, fn) is (Vt − cl²)·gp. -/
theorem dirac_upper_component_on_positron_spinor_example (r cl kap Vt fn gp hm1 : ℝ) (hr : 0 < r) (hcl : 0 < cl) (eVt : Vt = -exp (-r))
    (efn : fn = r ^ 3 * exp (-r))
    (egp : gp = (deriv (fun r ↦ r ^ 3 * exp (-r)) r - kap * fn / r) / (2 * cl))
    (ehm1 : hm1 = (Vt + cl ^ 2) * gp - cl * (deriv (fun r ↦ r ^ 3 * exp (-r)) r - kap * fn / r)) :
    hm1 = (Vt - cl ^ 2) * gp := by
  subst ehm1 egp efn eVt
  have hder : HasDerivAt (fun r ↦ r ^ 3 * exp (-r)) _ r :=
    ((hasDerivAt_id' _).fun_pow 3).fun_mul (hasDerivAt_id' _).fun_neg.exp
  rw [hder.deriv]
  field_simp
  ring

/-- For fp = r²exp(−r) and Vt = −exp(−r), the Dirac operator with −κ and −Vt, applied to the exchanged spinor (fq, fp), has upper component −hp2. This is minus the lower component of the original operator applied to (fp, fq). -/
theorem exchange_symmetry_upper_component_example (r cl kap Vt fp fq hp2 : ℝ) (hr : 0 < r) (hcl : 0 < cl) (eVt : Vt = -exp (-r))
    (efp : fp = r ^ 2 * exp (-r))
    (efq : fq = (deriv (fun r ↦ r ^ 2 * exp (-r)) r + kap * fp / r) / (2 * cl))
    (ehp2 : hp2 = cl * (deriv (fun r ↦ r ^ 2 * exp (-r)) r + kap * fp / r) + (Vt - cl ^ 2) * fq) :
    (cl ^ 2 - Vt) * fq - cl * (deriv (fun r ↦ r ^ 2 * exp (-r)) r + kap * fp / r) = -hp2 := by
  subst ehp2 efq efp eVt
  have hder : HasDerivAt (fun r ↦ r ^ 2 * exp (-r)) _ r :=
    ((hasDerivAt_id' _).fun_pow 2).fun_mul (hasDerivAt_id' _).fun_neg.exp
  rw [hder.deriv]
  ring

end SpuriousDiracStatesAndDualKinetic
